import Mathlib

/-!
# Diffusion on a curved configuration space: identities for the Onsager–Machlup function

Diffusion on a curved space is described in normal coordinates travelling with a path.

On a surface of Gaussian curvature kap, y1, y2 are normal coordinates. For the metric truncated at second order, dG is the determinant and Gi11, Gi12 are inverse-metric components.

On the unit sphere, rr is the geodesic distance from a centre moving at speed vv, and ps the angle from its direction of motion. The velocity of a comoving point is taken to have coordinate components wr = vv·cos ps along rr and wp = −vv·sin ps·cos rr/sin rr along ps.

For a single-domain magnetic particle with energy KΩ sin²(th), th is the polar angle from the easy axis, sg = KΩ/(k_B T) the reduced barrier, Dd the diffusion coefficient, and fth = −2·Dd·sg·sin th·cos th the polar drift.

The quantities y1, y2, kap, rr, ps, vv, Dd, th, sg are assumed positive.
-/

open Real

namespace DiffusionOnACurvedConfigurationSpace

/-- For the second-order metric in normal coordinates with nonzero determinant, the first component of Gauss's lemma holds exactly for the inverse metric: Gi11·y1 + Gi12·y2 = y1. -/
theorem gauss_lemma_first_component_for_truncated_metric (y1 y2 kap dG Gi11 Gi12 : ℝ) (hy1 : 0 < y1) (hy2 : 0 < y2) (hkap : 0 < kap)
    (hne : dG ≠ 0) (hne1 : 3 * dG ≠ 0) (edG : dG = 1 - kap * (y1 ^ 2 + y2 ^ 2) / 3)
    (eGi11 : Gi11 = (1 - kap * y1 ^ 2 / 3) / dG) (eGi12 : Gi12 = (-kap) * y1 * y2 / (3 * dG)) :
    Gi11 * y1 + Gi12 * y2 = y1 := by
  subst eGi12 eGi11 edG
  grind

/-- On the unit sphere, where sin rr ≠ 0, the radial and angular contributions to the derivative of sin rr·sin ps along the velocity field (wr, wp) cancel. -/
theorem comoving_velocity_preserves_sin_r_mul_sin_psi (rr ps vv wp wr : ℝ) (hrr : 0 < rr) (hps : 0 < ps) (hvv : 0 < vv) (hne : sin rr ≠ 0)
    (ewp : wp = (-vv) * sin ps * cos rr / sin rr) (ewr : wr = vv * cos ps) :
    wr * deriv (fun rr ↦ sin rr * sin ps) rr = (-wp) * deriv (fun ps ↦ sin rr * sin ps) ps := by
  subst ewr ewp
  have hder1 : HasDerivAt (fun rr ↦ sin rr * sin ps) _ rr :=
    (hasDerivAt_id' _).sin.mul_const (sin ps)
  have hder2 : HasDerivAt (fun ps ↦ sin rr * sin ps) _ ps :=
    (hasDerivAt_id' _).sin.const_mul (sin rr)
  rw [hder1.deriv, hder2.deriv]
  field_simp

/-- For the Boltzmann weight p = exp(−sg·sin²(th)), Dd times the derivative of p with respect to th equals fth·p. The polar drift current thus cancels the polar diffusion current. -/
theorem polar_drift_current_cancels_diffusion_for_boltzmann_weight (Dd th sg fth : ℝ) (hDd : 0 < Dd) (hth : 0 < th) (hsg : 0 < sg)
    (efth : fth = (-2) * Dd * sg * sin th * cos th) :
    Dd * deriv (fun th ↦ exp ((-sg) * (sin th) ^ 2)) th = fth * exp ((-sg) * (sin th) ^ 2) := by
  subst efth
  have hder : HasDerivAt (fun th ↦ exp ((-sg) * (sin th) ^ 2)) _ th :=
    (((hasDerivAt_id' _).sin.fun_pow 2).const_mul (-sg)).exp
  rw [hder.deriv]
  ring

end DiffusionOnACurvedConfigurationSpace
